import Mathlib

/-!
# Relative sensitivity factor for phosphorus in germanium with a drifting matrix count

A phosphorus implant in germanium is sputtered through a crater of depth L in three cycles of equal depth. The crater contains the whole dose Dose3. The phosphorus concentrations in the cycles are c1, c2 and c3, and zb3 is their centroid depth, with each cycle taken at its centre. M is the mean count of the germanium reference ion per cycle. The count in a cycle centred at depth z is M·(1 + e·(2z/L − 1)), where e is the drift coefficient. K is the relative sensitivity factor: concentration equals K times the net phosphorus count divided by the reference count of the same cycle. The net phosphorus counts are s1, s2 and s3, and B is the constant background count per cycle. app3 is the factor calculated from the dose and the summed phosphorus counts as if every reference count were M.
-/

open Real

namespace RelativeSensitivityFactorForPhosphorusIn

/-- If the germanium reference count is the same in all three cycles, the constant-count formula gives exactly the relative sensitivity factor K. -/
theorem constant_count_formula_exact_without_drift (c1 c2 c3 K M B L : ℝ) (hc1 : 0 < c1) (hc2 : 0 < c2) (hc3 : 0 < c3) (hK : 0 < K)
    (hM : 0 < M) (hB : 0 < B) (hL : 0 < L)
    (hne : L * (c1 * M * (1 - 2 * 0 / 3) / K + B + (c2 * M / K + B) + (c3 * M * (1 + 2 * 0 / 3) / K + B) - 3 * B) ≠ 0) :
    (c1 + c2 + c3) * L / 3 * 3 * M / (L * (c1 * M * (1 - 2 * 0 / 3) / K + B + (c2 * M / K + B) + (c3 * M * (1 + 2 * 0 / 3) / K + B) - 3 * B)) = K := by
  grind

/-- If the germanium reference count rises linearly with depth, multiplying the constant-count factor app3 by 1 + e·(2·zb3/L − 1) gives exactly the relative sensitivity factor K. -/
theorem centroid_correction_exact_for_linear_rise (c1 c2 c3 K M B L e Dose3 s1 s2 s3 app3 zb3 : ℝ) (hc1 : 0 < c1) (hc2 : 0 < c2)
    (hc3 : 0 < c3) (hK : 0 < K) (hM : 0 < M) (hB : 0 < B) (hL : 0 < L) (he : 0 < e)
    (hne : L * (s1 + B + (s2 + B) + (s3 + B) - 3 * B) ≠ 0)
    (eDose3 : Dose3 = (c1 + c2 + c3) * L / 3) (es1 : s1 = c1 * M * (1 - 2 * e / 3) / K)
    (es2 : s2 = c2 * M / K) (es3 : s3 = c3 * M * (1 + 2 * e / 3) / K)
    (eapp3 : app3 = Dose3 * 3 * M / (L * (s1 + B + (s2 + B) + (s3 + B) - 3 * B)))
    (ezb3 : zb3 = (c1 * L / 6 + c2 * L / 2 + c3 * 5 * L / 6) / (c1 + c2 + c3)) :
    app3 * (1 + e * (2 * zb3 / L - 1)) = K := by
  subst ezb3 eapp3 es3 es2 es1 eDose3
  grind

end RelativeSensitivityFactorForPhosphorusIn
